import Mathlib

/-!
# Gas yield of the complete hydrolysis of a chlorosilane polymer

A chlorosilane residue with, on average, x Cl and y H atoms per Si atom is hydrolysed by water to SiO₂, HCl and H₂. Each Si atom forms four single bonds, each Cl or H atom one, to Si. This leaves b = (4−x−y)/2 Si–Si bonds per Si atom. By atom balance, complete hydrolysis with all HCl in the gas yields G* = (4+x+y)/2 moles of gas per mole of Si. A single molecule with Nat silicon atoms and rr independent rings has b = (Nat−1+rr)/Nat. MS, MC and MH are the molar masses of Si, Cl and H atoms, so M = MS+x·MC+y·MH is the residue's mass per mole of Si. The symbols aa and u denote the moles of H₂ and of inert diluting gas, respectively, per mole of Si. All variables are positive reals.
-/

open Real

namespace GasYieldOfTheCompleteHydrolysis

/-- For a molecule with Nat silicon atoms and rr rings, the number 4 − 2b of valences per Si atom left for Cl and H equals 2 + 2(1 − rr)/Nat. -/
theorem cl_and_h_per_silicon_from_size_and_rings (Nat rr : ℝ) (hNat : 0 < Nat) (hrr : 0 < rr) :
    4 - 2 * (Nat - 1 + rr) / Nat = 2 + 2 * (1 - rr) / Nat := by
  field_simp
  ring

/-- With b = (4 − x − y)/2, the number 4 − b of Si–Cl, Si–H and Si–Si bonds per Si atom equals the complete gas yield (4 + x + y)/2. -/
theorem bond_count_yield_eq_atom_balance_yield (x y : ℝ) (hx : 0 < x) (hy : 0 < y) :
    4 - (4 - x - y) / 2 = (4 + x + y) / 2 := by
  ring

/-- For a molecule with x + y = 2 + 2(1 − rr)/Nat, the complete gas yield equals 3 + (1 − rr)/Nat, whatever the chlorine content x. -/
theorem complete_yield_of_single_molecule (x Nat rr : ℝ) (hx : 0 < x) (hNat : 0 < Nat) (hrr : 0 < rr) :
    (4 + x + (2 + 2 * (1 - rr) / Nat - x)) / 2 = 3 + (1 - rr) / Nat := by
  ring

/-- At fixed y, the derivative of the complete yield per unit mass, G*/M, with respect to the chlorine content x is (MS − 4·MC − y·(MC − MH))/(2M²). -/
theorem deriv_yield_per_mass_wrt_chlorine_content (x y MS MC MH : ℝ) (hx : 0 < x) (hy : 0 < y) (hMS : 0 < MS) (hMC : 0 < MC) (hMH : 0 < MH) :
    deriv (fun x ↦ (4 + x + y) / (2 * (MS + x * MC + y * MH))) x = (MS - 4 * MC - y * (MC - MH)) / (2 * (MS + x * MC + y * MH) ^ 2) := by
  have hder : HasDerivAt (fun x ↦ (4 + x + y) / (2 * (MS + x * MC + y * MH))) _ x :=
    (((hasDerivAt_id' _).const_add 4).add_const y).fun_div (((((hasDerivAt_id' _).mul_const MC).const_add MS).add_const (y * MH)).const_mul 2) (by positivity)
  rw [hder.deriv]
  field_simp
  ring

/-- At fixed x, the derivative of the complete yield per unit mass, G*/M, with respect to the hydrogen content y is (MS − 4·MH + x·(MC − MH))/(2M²). -/
theorem deriv_yield_per_mass_wrt_hydrogen_content (x y MS MC MH : ℝ) (hx : 0 < x) (hy : 0 < y) (hMS : 0 < MS) (hMC : 0 < MC) (hMH : 0 < MH) :
    deriv (fun y ↦ (4 + x + y) / (2 * (MS + x * MC + y * MH))) y = (MS - 4 * MH + x * (MC - MH)) / (2 * (MS + x * MC + y * MH) ^ 2) := by
  have hder : HasDerivAt (fun y ↦ (4 + x + y) / (2 * (MS + x * MC + y * MH))) _ y :=
    ((hasDerivAt_id' _).const_add (4 + x)).fun_div ((((hasDerivAt_id' _).mul_const MH).const_add (MS + x * MC)).const_mul 2) (by positivity)
  rw [hder.deriv]
  field_simp
  ring

/-- At a fixed amount u of inert gas, the hydrogen mole fraction aa/(aa + u), with HCl and water vapour left out, has the derivative u/(aa + u)² with respect to the amount aa of H₂. -/
theorem deriv_hydrogen_fraction_wrt_hydrogen_amount (u aa : ℝ) (hu : 0 < u) (haa : 0 < aa) :
    deriv (fun aa ↦ aa / (aa + u)) aa = u / (aa + u) ^ 2 := by
  have hder : HasDerivAt (fun aa ↦ aa / (aa + u)) _ aa :=
    (hasDerivAt_id' _).fun_div ((hasDerivAt_id' _).add_const u) (by positivity)
  rw [hder.deriv]
  ring

end GasYieldOfTheCompleteHydrolysis
